import Mathlib

/-!
# Local mode of a light impurity with changed springs in a harmonic chain

An infinite harmonic chain (masses M, springs K) has at site 0 an impurity of mass (1−ee)M, 0<ee<1, whose two springs have constant (1+d)K. Frequencies ω above the band are parametrized by the decay factor q, 0<q<1, through lamQ = Mω²/K = (1+q)²/q.

The host Green's function is g = (lamQ−L)⁻¹, where (Lx)ₙ = 2xₙ−xₙ₊₁−xₙ₋₁. With e₀ the unit vector of site 0 and s = Le₀/√2, these elements are premises:
g00 = e₀ᵀge₀ = q/(1−q²),
g0s = e₀ᵀgs = (lamQ·g00−1)/√2,
gss = sᵀgs = (lamQ²·g00−lamQ−2)/2.

Even local modes are zeros of the secular determinant's even factor, also taken as given:
Deven = (1−ee·lamQ·g00)(1−d·gss) − ee·lamQ·d·g0s².

For unchanged springs (d=0), the local mode has decay factor q₀ = (1−ee)/(1+ee) and eigenvalue lamQ = λ₀. The two impurity springs hold the share w = 1−q₀² of its elastic energy.
-/

open Real

namespace LocalModeOfALightImpurity

/-- At the decay factor q₀ = (1 − ee)/(1 + ee), the eigenvalue (1 + q₀)²/q₀ equals 4/(1 − ee²). -/
theorem eigenvalue_for_unchanged_springs (ee : ℝ) (hee : 0 < ee) (hne : (1 - ee) / (1 + ee) ≠ 0) (hne1 : 1 - ee ^ 2 ≠ 0) :
    (1 + (1 - ee) / (1 + ee)) ^ 2 / ((1 - ee) / (1 + ee)) = 4 / (1 - ee ^ 2) := by
  grind

/-- The Green's function element between the impurity site and the even bond vector s is g0s = √2·q/(1 − q). -/
theorem green_element_g0s_closed_form (q g00 lamQ g0s : ℝ) (hq : 0 < q) (hne : 1 - q ^ 2 ≠ 0) (hne1 : 1 - q ≠ 0)
    (eg00 : g00 = q / (1 - q ^ 2)) (elamQ : lamQ = (1 + q) ^ 2 / q)
    (eg0s : g0s = (lamQ * g00 - 1) / √2) :
    g0s = √2 * q / (1 - q) := by
  subst eg0s elamQ eg00
  field_simp
  rw [Real.sq_sqrt (by positivity)]
  ring

/-- The diagonal Green's function element of the even bond vector s is gss = q(3 + q)/(1 − q). -/
theorem green_element_gss_closed_form (q g00 lamQ gss : ℝ) (hq : 0 < q) (hne : 1 - q ^ 2 ≠ 0) (hne1 : 1 - q ≠ 0)
    (eg00 : g00 = q / (1 - q ^ 2)) (elamQ : lamQ = (1 + q) ^ 2 / q)
    (egss : gss = (lamQ ^ 2 * g00 - lamQ - 2) / 2) :
    gss = q * (3 + q) / (1 - q) := by
  subst egss elamQ eg00
  field_simp
  ring

/-- The even secular factor multiplied by 1 − q equals the polynomial (1 − ee) − (1 + ee)q − d·q·[3 − ee + (1 − ee)q]. -/
theorem even_secular_factor_as_polynomial (d q ee g00 lamQ g0s gss Deven : ℝ) (hq : 0 < q) (hee : 0 < ee) (hne : 1 - q ^ 2 ≠ 0)
    (eg00 : g00 = q / (1 - q ^ 2)) (elamQ : lamQ = (1 + q) ^ 2 / q)
    (eg0s : g0s = (lamQ * g00 - 1) / √2) (egss : gss = (lamQ ^ 2 * g00 - lamQ - 2) / 2)
    (eDeven : Deven = (1 - ee * lamQ * g00) * (1 - d * gss) - ee * lamQ * d * g0s ^ 2) :
    (1 - q) * Deven = 1 - ee - (1 + ee) * q - d * q * (3 - ee + (1 - ee) * q) := by
  subst eDeven egss eg0s elamQ eg00
  field_simp
  rw [Real.sq_sqrt (by positivity)]
  ring

/-- The even secular factor multiplied by (1 − q)/((1 − ee)q) equals 1/q − 1/q₀ − d(2 + 1/q₀ + q), where 1/q₀ = (1 + ee)/(1 − ee). -/
theorem even_secular_factor_rescaled (d q ee g00 lamQ g0s gss Deven : ℝ) (hq : 0 < q) (hee : 0 < ee) (hne : 1 - q ^ 2 ≠ 0)
    (hne1 : (1 - ee) * q ≠ 0) (hne2 : 1 - ee ≠ 0) (eg00 : g00 = q / (1 - q ^ 2))
    (elamQ : lamQ = (1 + q) ^ 2 / q) (eg0s : g0s = (lamQ * g00 - 1) / √2)
    (egss : gss = (lamQ ^ 2 * g00 - lamQ - 2) / 2)
    (eDeven : Deven = (1 - ee * lamQ * g00) * (1 - d * gss) - ee * lamQ * d * g0s ^ 2) :
    (1 - q) * Deven / ((1 - ee) * q) = 1 / q - (1 + ee) / (1 - ee) - d * (2 + (1 + ee) / (1 - ee) + q) := by
  subst eDeven egss eg0s elamQ eg00
  field_simp
  rw [Real.sq_sqrt (by positivity)]
  ring

/-- The expression lamQ/(2 + 1/q₀ + q), which gives the spring ratio 1 + d of an even mode, takes the value 1 − ee/(2 − ee) at the band edge q = 1. -/
theorem spring_ratio_at_band_edge (ee : ℝ) (hee : 0 < ee) (hne : 2 + (1 + ee) / (1 - ee) + 1 ≠ 0) (hne1 : 1 - ee ≠ 0)
    (hne2 : 2 - ee ≠ 0) :
    (1 + 1) ^ 2 / 1 / (2 + (1 + ee) / (1 - ee) + 1) = 1 - ee / (2 - ee) := by
  grind

/-- The band-edge spring ratio written as 4q₀/(1 + 3q₀), with q₀ = (1 − ee)/(1 + ee), equals 1 − ee/(2 − ee). -/
theorem band_edge_spring_ratio_from_decay_factor (ee : ℝ) (hee : 0 < ee) (hne : 1 + 3 * ((1 - ee) / (1 + ee)) ≠ 0) (hne1 : 2 - ee ≠ 0) :
    4 * ((1 - ee) / (1 + ee)) / (1 + 3 * ((1 - ee) / (1 + ee))) = 1 - ee / (2 - ee) := by
  grind

/-- The share w = 1 − q₀², with q₀ = (1 − ee)/(1 + ee), equals 4·ee/(1 + ee)². -/
theorem elastic_energy_share_in_terms_of_mass_defect (ee : ℝ) (hee : 0 < ee) :
    1 - ((1 - ee) / (1 + ee)) ^ 2 = 4 * ee / (1 + ee) ^ 2 := by
  field_simp
  ring

/-- With λ₀ = 4/(1 − ee²) and w = 4·ee/(1 + ee)², the expression ee·λ₀³(1 − ee)²/4 for the coefficient of d in the eigenvalue shift equals λ₀·w. -/
theorem first_order_coefficient_eq_eigenvalue_times_share (ee : ℝ) (hee : 0 < ee) (hne : 1 - ee ^ 2 ≠ 0) :
    ee * (4 / (1 - ee ^ 2)) ^ 3 * (1 - ee) ^ 2 / 4 = 4 / (1 - ee ^ 2) * 4 * ee / (1 + ee) ^ 2 := by
  field_simp
  ring

end LocalModeOfALightImpurity
